import Mathlib

/-!
# Force-to-rebalance ring gyroscope: Coriolis signal and Brownian rate noise

A thin ring gyroscope turns at rate Om. At angle th its radial displacement is xs·cos(2·th) + ys·sin(2·th), with drive coordinate xs and sense coordinate ys. Both modes have mass mS and angular frequency wS. At time t the drive is held at −XS·sin(wS·t). The Coriolis force on the sense mode is −2·mS·kS·Om times the drive velocity, with angular gain kS; KS = 2·mS·kS·wS·XS is its amplitude per unit rate.

The sense mode has passive damping coefficient cS = mS·wS/QS, with quality factor QS. The thermal force has one-sided density 4·kT·cS per hertz, kT being Boltzmann's constant times temperature; its amplitude in phase with the Coriolis force has twice that density. A noiseless, delay-free loop of gain LS applies an opposing rebalance force, LS·cS times the sense velocity, raising the total damping to (1+LS)·cS. All quantities except t and th are taken positive.
-/

open Real

namespace ForceToRebalanceRingGyroscopeCoriolis

/-- The derivative of the tangential displacement −xs·sin(2·th)/2 + ys·cos(2·th)/2 with respect to the angle th equals minus the radial displacement, which is the condition that the ring does not stretch. -/
theorem ring_mode_shape_is_inextensional (th xs ys : ℝ) (hxs : 0 < xs) (hys : 0 < ys) :
    deriv (fun th ↦ (-xs) * sin (2 * th) / 2 + ys * cos (2 * th) / 2) th = -(xs * cos (2 * th) + ys * sin (2 * th)) := by
  have hder : HasDerivAt (fun th ↦ (-xs) * sin (2 * th) / 2 + ys * cos (2 * th) / 2) _ th :=
    ((((hasDerivAt_id' _).const_mul 2).sin.const_mul (-xs)).div_const 2).fun_add ((((hasDerivAt_id' _).const_mul 2).cos.const_mul ys).div_const 2)
  rw [hder.deriv]
  ring

/-- For the drive motion −XS·sin(wS·t), the Coriolis force on the sense mode equals 2·mS·kS·wS·XS·Om·cos(wS·t). -/
theorem coriolis_force_for_sinusoidal_drive (t Om mS wS kS XS : ℝ) (hOm : 0 < Om) (hmS : 0 < mS) (hwS : 0 < wS) (hkS : 0 < kS)
    (hXS : 0 < XS) :
    (-2) * mS * kS * Om * deriv (fun t ↦ (-XS) * sin (wS * t)) t = 2 * mS * kS * wS * XS * Om * cos (wS * t) := by
  have hder : HasDerivAt (fun t ↦ (-XS) * sin (wS * t)) _ t :=
    ((hasDerivAt_id' _).const_mul wS).sin.const_mul (-XS)
  rw [hder.deriv]
  ring

/-- The density 2·4·kT·(mS·wS/QS) of the in-phase thermal force amplitude, divided by the square of the Coriolis force amplitude per unit rate, equals 2·kT/(mS·kS²·wS·XS²·QS). -/
theorem rate_referred_brownian_noise_density (mS wS kS XS QS kT : ℝ) (hmS : 0 < mS) (hwS : 0 < wS) (hkS : 0 < kS) (hXS : 0 < XS)
    (hQS : 0 < QS) (hkT : 0 < kT) :
    2 * 4 * kT * (mS * wS / QS) / (2 * mS * kS * wS * XS) ^ 2 = 2 * kT / (mS * kS ^ 2 * wS * XS ^ 2 * QS) := by
  field_simp
  ring

/-- For the sense motion KS·Om·sin(wS·t)/((1+LS)·cS·wS), the rebalance force equals the Coriolis force KS·Om·cos(wS·t) multiplied by LS/(1+LS). -/
theorem rebalance_force_at_constant_rate (t Om wS cS LS KS : ℝ) (hOm : 0 < Om) (hwS : 0 < wS) (hcS : 0 < cS) (hLS : 0 < LS)
    (hKS : 0 < KS) :
    LS * cS * deriv (fun t ↦ KS * Om * sin (wS * t) / ((1 + LS) * cS * wS)) t = KS * Om * LS / (1 + LS) * cos (wS * t) := by
  have hder : HasDerivAt (fun t ↦ KS * Om * sin (wS * t) / ((1 + LS) * cS * wS)) _ t :=
    (((hasDerivAt_id' _).const_mul wS).sin.const_mul (KS * Om)).div_const ((1 + LS) * cS * wS)
  rw [hder.deriv]
  field_simp

/-- With KS = 2·mS·kS·wS·XS and cS = mS·wS/QS inserted, the closed-loop sense displacement amplitude per unit rate, KS/((1+LS)·cS·wS), equals 2·kS·QS·XS/((1+LS)·wS). -/
theorem closed_loop_sense_displacement_per_unit_rate (mS wS LS kS XS QS : ℝ) (hmS : 0 < mS) (hwS : 0 < wS) (hLS : 0 < LS) (hkS : 0 < kS)
    (hXS : 0 < XS) (hQS : 0 < QS) :
    2 * mS * kS * wS * XS / ((1 + LS) * (mS * wS / QS) * wS) = 2 * kS * QS * XS / ((1 + LS) * wS) := by
  field_simp

end ForceToRebalanceRingGyroscopeCoriolis
